import Mathlib

/-!
# Mass balance of SiO₂ conversion etching with HF and trimethylaluminium

SiO₂ is etched by alternating HF and trimethylaluminium (TMA). Per cycle and area, 2Al₂O₃ + 12HF → 4AlF₃ + 6H₂O advances f moles; TMA removes this AlF₃, and 3SiO₂ + 4Al(CH₃)₃ → 2Al₂O₃ + 3Si(CH₃)₄ advances q·f moles. No other reactions occur; only SiO₂, Al₂O₃ and AlF₃ are solid.

With molar masses M: Ss = 3M(SiO₂), Asym = 2M(Al₂O₃), Ds = Asym − Ss, Gs = 4M(AlF₃) − Asym, qps = Asym/Ds. HF changes the mass per area by Gs·f, TMA by (−(Gs + Asym) + Ds·q)·f. R (Rq) is the HF-step gain divided by the cycle's net loss.

The ligand theorems take stationary alumina (q = 1) and allow a ligand mass ws per area, added by TMA and removed by HF, leaving f unchanged. With SiO₂ density rs and etch depth per cycle ds, the net loss is rs·ds = Ss·f; d0s = ws/(rs·Gs/Ss).
-/

open Real

namespace MassBalanceOfSioConversionEtching

/-- For a positive ratio q of the two reaction advances and a nonzero net mass change per cycle, the ratio of HF-step gain to net loss is Rq = (Gs/Asym)/(1 − q/qps). -/
theorem mass_ratio_in_terms_of_advance_ratio (q Gs Ss Ds Asym Rq qps : ℝ) (hq : 0 < q) (hGs : 0 < Gs) (hSs : 0 < Ss) (hDs : 0 < Ds)
    (hne : Gs - (Gs + Asym) + Ds * q ≠ 0) (hne1 : 1 - q / qps ≠ 0) (eAsym : Asym = Ss + Ds)
    (eRq : Rq = (-Gs) / (Gs - (Gs + Asym) + Ds * q)) (eqps : qps = Asym / Ds) :
    Rq = Gs / Asym / (1 - q / qps) := by
  subst eqps eRq eAsym
  grind

/-- For stationary alumina, q = 1, the ratio of HF-step gain to net loss equals Gs/Ss. -/
theorem mass_ratio_for_stationary_alumina (Gs Ss Ds : ℝ) (hGs : 0 < Gs) (hSs : 0 < Ss) (hDs : 0 < Ds)
    (hne : Gs - (Gs + (Ss + Ds)) + Ds * 1 ≠ 0) :
    (-Gs) / (Gs - (Gs + (Ss + Ds)) + Ds * 1) = Gs / Ss := by
  ring

/-- At q = 0, where no SiO₂ is converted to alumina, the derivative of R with respect to q is (Gs/Asym)/qps. -/
theorem mass_ratio_slope_at_zero_conversion (Gs Ss Ds Asym qps : ℝ) (hGs : 0 < Gs) (hSs : 0 < Ss) (hDs : 0 < Ds)
    (hne : Gs - (Gs + (Ss + Ds)) + Ds * 0 ≠ 0) (eAsym : Asym = Ss + Ds)
    (eqps : qps = Asym / Ds) :
    deriv (fun q ↦ (-Gs) / (Gs - (Gs + (Ss + Ds)) + Ds * q)) 0 = Gs / Asym / qps := by
  subst eqps eAsym
  have hder : HasDerivAt (fun q ↦ (-Gs) / (Gs - (Gs + (Ss + Ds)) + Ds * q)) _ 0 :=
    (hasDerivAt_const _ (-Gs)).fun_div (((hasDerivAt_id' _).const_mul Ds).const_add (Gs - (Gs + (Ss + Ds)))) (by positivity)
  rw [hder.deriv]
  grind

/-- At q = 1, where the alumina is stationary, the derivative of R with respect to q is (Gs/Ss)/(qps − 1). -/
theorem mass_ratio_slope_at_stationary_alumina (Gs Ss Ds Asym qps : ℝ) (hGs : 0 < Gs) (hSs : 0 < Ss) (hDs : 0 < Ds)
    (hne : Gs - (Gs + (Ss + Ds)) + Ds * 1 ≠ 0) (hne1 : qps - 1 ≠ 0) (eAsym : Asym = Ss + Ds)
    (eqps : qps = Asym / Ds) :
    deriv (fun q ↦ (-Gs) / (Gs - (Gs + (Ss + Ds)) + Ds * q)) 1 = Gs / Ss / (qps - 1) := by
  subst eqps eAsym
  have hder : HasDerivAt (fun q ↦ (-Gs) / (Gs - (Gs + (Ss + Ds)) + Ds * q)) _ 1 :=
    (hasDerivAt_const _ (-Gs)).fun_div (((hasDerivAt_id' _).const_mul Ds).const_add (Gs - (Gs + (Ss + Ds)))) (by positivity)
  rw [hder.deriv]
  grind

/-- With transient ligands, the HF-step gain Gs·rs·ds/Ss − ws divided by the net loss rs·ds equals the ligand-free ratio Gs/Ss times 1 − d0s/ds. -/
theorem mass_ratio_with_ligands_as_corrected_ligand_free_ratio (Gs Ss ws rs ds d0s : ℝ) (hGs : 0 < Gs) (hSs : 0 < Ss) (hws : 0 < ws) (hrs : 0 < rs)
    (hds : 0 < ds) (ed0s : d0s = ws / (rs * Gs / Ss)) :
    (Gs * rs * ds / Ss - ws) / (rs * ds) = Gs / Ss * (1 - d0s / ds) := by
  subst ed0s
  field_simp

/-- With transient ligands, the ratio of HF-step gain to net loss equals the ligand term −ws/(rs·ds) times 1 − ds/d0s. -/
theorem mass_ratio_with_ligands_as_corrected_ligand_term (Gs Ss ws rs ds d0s : ℝ) (hGs : 0 < Gs) (hSs : 0 < Ss) (hws : 0 < ws) (hrs : 0 < rs)
    (hds : 0 < ds) (ed0s : d0s = ws / (rs * Gs / Ss)) :
    (Gs * rs * ds / Ss - ws) / (rs * ds) = (-ws) / (rs * ds) * (1 - ds / d0s) := by
  subst ed0s
  field_simp
  ring

end MassBalanceOfSioConversionEtching
